import Mathlib

/-!
# Quartic identities for cubic anisotropy in Landau theory

A uniform order parameter with components φᵢ, such as the tilt angles of the oxygen octahedra about the cube axes of a perovskite, has the Landau free energy F = (r/2)φ² + u(φ²)² + v Σφᵢ⁴, where φ² = Σφᵢ² and v is the coefficient of the cubic anisotropy. Fluctuations and strain are left out. The theorems are algebraic identities for the anisotropy term Σφᵢ⁴.

For two components, b1 and b2 are the amplitudes along axes at 45° to the original ones: φ₁ = (b1 + b2)/√2 and φ₂ = (b1 − b2)/√2. For three components, x, y and z are φ₁, φ₂ and φ₃, q2 = x² + y² + z² is the squared magnitude φ², and q4 = x⁴ + y⁴ + z⁴ is the anisotropy term without its coefficient v. All quantities are real.
-/

open Real

namespace QuarticIdentitiesForCubicAnisotropyIn

/-- For two components, the anisotropy term φ₁⁴ + φ₂⁴, written in the axes at 45°, equals the isotropic term (3/2)(b1² + b2²)² minus the anisotropy term b1⁴ + b2⁴ of the new amplitudes. -/
theorem two_component_anisotropy_in_diagonal_axes (b1 b2 : ℝ) :
    ((b1 + b2) / √2) ^ 4 + ((b1 - b2) / √2) ^ 4 = 3 / 2 * (b1 ^ 2 + b2 ^ 2) ^ 2 - (b1 ^ 4 + b2 ^ 4) := by
  grind

/-- For three components, the isotropic quartic term q2² minus the anisotropy term q4 equals twice the sum of the products of squared components over the three distinct pairs. -/
theorem isotropic_quartic_minus_anisotropy_eq_twice_pair_products (x y z q2 q4 : ℝ) (eq2 : q2 = x ^ 2 + y ^ 2 + z ^ 2) (eq4 : q4 = x ^ 4 + y ^ 4 + z ^ 4) :
    q2 ^ 2 - q4 = 2 * (x ^ 2 * y ^ 2 + x ^ 2 * z ^ 2 + y ^ 2 * z ^ 2) := by
  subst eq4 eq2
  ring

/-- For three components, the anisotropy term q4 minus one third of the isotropic quartic term q2² equals the sum of the squared deviations of x², y² and z² from their mean q2/3. -/
theorem anisotropy_minus_third_of_isotropic_quartic_eq_sum_of_squares (x y z q2 q4 : ℝ) (eq2 : q2 = x ^ 2 + y ^ 2 + z ^ 2) (eq4 : q4 = x ^ 4 + y ^ 4 + z ^ 4) :
    q4 - q2 ^ 2 / 3 = (x ^ 2 - q2 / 3) ^ 2 + (y ^ 2 - q2 / 3) ^ 2 + (z ^ 2 - q2 / 3) ^ 2 := by
  subst eq4 eq2
  ring

end QuarticIdentitiesForCubicAnisotropyIn
